import Mathlib

/-!
# Activation energy at fixed volume and stress around an expanding sphere

A crystal is heated at fixed volume from temperature t0, where its pressure is zero, to temperature t. Its volumetric expansivity a, bulk modulus b and activation volume v are constant, so the pressure is a·b·(t − t0). At zero pressure the rate constant k follows an Arrhenius law with constant activation energy e0. Energies and volumes are per particle. Up to an additive constant, k_B ln k at fixed volume is −(e0 + a·b·(t − t0)·v)/t, and the activation energy is t² times its derivative with respect to t.

In the second situation, a sphere is bonded to an unbounded, isotropic, linearly elastic medium that does not expand on heating. At distance r from the sphere's centre, the medium has the radial displacement u = A1/r², with constant A1. Its first Lamé parameter is la and its shear modulus is mu1.
-/

open Real

namespace ActivationEnergyAtFixedVolumeAnd

/-- The activation energy at fixed volume is the zero-pressure activation energy minus the product of expansivity, bulk modulus, activation volume and starting temperature. -/
theorem isochoric_activation_energy_from_zero_pressure_energy (t t0 e0 v a b : ℝ) (ht : 0 < t) (ht0 : 0 < t0) (he0 : 0 < e0) (hv : 0 < v) (ha : 0 < a)
    (hb : 0 < b) :
    t ^ 2 * deriv (fun t ↦ (-(e0 + a * b * (t - t0) * v)) / t) t = e0 - a * b * v * t0 := by
  have hder : HasDerivAt (fun t ↦ (-(e0 + a * b * (t - t0) * v)) / t) _ t :=
    (((((hasDerivAt_id' _).sub_const t0).const_mul (a * b)).mul_const v).const_add e0).fun_neg.fun_div (hasDerivAt_id' _) (by positivity)
  rw [hder.deriv]
  field_simp
  ring

/-- For a radial displacement u = A1/r², the radial stress (la + 2·mu1)·du/dr + 2·la·u/r equals −4·mu1·u/r. -/
theorem radial_stress_of_inverse_square_displacement (r la mu1 A1 u : ℝ) (hr : 0 < r) (hla : 0 < la) (hmu1 : 0 < mu1) (hA1 : 0 < A1)
    (eu : u = A1 / r ^ 2) :
    (la + 2 * mu1) * deriv (fun r ↦ A1 / r ^ 2) r + 2 * la * u / r = (-4) * mu1 * u / r := by
  subst eu
  have hder : HasDerivAt (fun r ↦ A1 / r ^ 2) _ r :=
    (hasDerivAt_const _ A1).fun_div ((hasDerivAt_id' _).fun_pow 2) (by positivity)
  rw [hder.deriv]
  field_simp
  ring

end ActivationEnergyAtFixedVolumeAnd
